import Mathlib

/-!
# Slowing of a sphere in still gas beyond Stokes drag

A rigid sphere moves in a straight line through gas at rest, with drag as the only force. The drag is taken as Stokes drag times 1 + Re^(2/3)/6, where Re = rg·v·D/et is the Reynolds number at the current speed. Here D is the diameter of the sphere, rp its density, v its speed, rg the density of the gas and et the viscosity of the gas. The Stokes time constant is τ = rp·D²/(18·et). For the course in time, th is the time since launch divided by τ, qs is the value of Re^(2/3) at th, and Q0 is its value at launch.
-/

open Real

namespace SlowingOfASphereInStill

/-- The Stokes drag 3π·et·D·v divided by the mass of the sphere equals v/τ, with τ = rp·D²/(18·et). -/
theorem stokes_deceleration_eq_speed_div_time_constant (rp D et v : ℝ) (hrp : 0 < rp) (hD : 0 < D) (het : 0 < et) (hv : 0 < v) :
    3 * π * et * D * v / (π * rp * D ^ 3 / 6) = v / (rp * D ^ 2 / (18 * et)) := by
  field_simp
  ring

/-- The factor rg·D/et divided by the time constant τ equals 18·rg/(rp·D), which does not contain the viscosity. -/
theorem viscosity_cancels_in_reynolds_distance_prefactor (rg rp D et : ℝ) (hrg : 0 < rg) (hrp : 0 < rp) (hD : 0 < D) (het : 0 < et) :
    rg * D / et / (rp * D ^ 2 / (18 * et)) = 18 * rg / (rp * D) := by
  field_simp

/-- The explicit expression for qs as a function of th has the derivative −(2/3)·qs·(1 + qs/6) with respect to th. -/
theorem reynolds_power_solution_satisfies_decay_equation (th Q0 qs : ℝ) (hth : 0 < th) (hQ0 : 0 < Q0)
    (hne : Q0 + 6 - Q0 * exp ((-2) * th / 3) ≠ 0)
    (eqs : qs = 6 * Q0 * exp ((-2) * th / 3) / (Q0 + 6 - Q0 * exp ((-2) * th / 3))) :
    deriv (fun th ↦ 6 * Q0 * exp ((-2) * th / 3) / (Q0 + 6 - Q0 * exp ((-2) * th / 3))) th = (-(2 / 3)) * qs * (1 + qs / 6) := by
  subst eqs
  have hder : HasDerivAt (fun th ↦ 6 * Q0 * exp ((-2) * th / 3) / (Q0 + 6 - Q0 * exp ((-2) * th / 3))) _ th :=
    ((((hasDerivAt_id' _).const_mul (-2)).div_const 3).exp.const_mul (6 * Q0)).fun_div (((((hasDerivAt_id' _).const_mul (-2)).div_const 3).exp.const_mul Q0).const_sub (Q0 + 6)) hne
  rw [hder.deriv]
  grind

/-- At th = 0 the explicit expression for Re^(2/3) takes the launch value Q0. -/
theorem reynolds_power_solution_initial_value (Q0 : ℝ) (hQ0 : 0 < Q0) (hne : Q0 + 6 - Q0 * exp ((-2) * 0 / 3) ≠ 0) :
    6 * Q0 * exp ((-2) * 0 / 3) / (Q0 + 6 - Q0 * exp ((-2) * 0 / 3)) = Q0 := by
  norm_num

end SlowingOfASphereInStill
